import Mathlib

/-!
# Electron gas: identities for the frequency moments of the density response and a model correlation energy

In a uniform nonrelativistic electron gas with Hamiltonian H, the first and third frequency moments of the density response fix the infinite-frequency exchange-correlation kernel. They are averages of commutators involving D = [H, ρ] = Σⱼ exp(iqzⱼ) Δ(pⱼ), where ρ = Σⱼ exp(iqzⱼ) and Δ(p) = ħq(p + ħq/2)/m.

In the first two theorems, q is the wave number along z, p an electron's momentum along z, hb is ħ, ms the electron mass m, Dp is Δ(p) and Dn is Δ(p − ħq).

The third theorem concerns an assumed model for the correlation energy per electron, ε_c = −A ln(1 + B/r_s). There r is the density parameter r_s (the Wigner–Seitz radius in Bohr radii), b is the energy A, and p is the dimensionless parameter B.

The variables q, p, hb, ms, b and r are taken positive.
-/

open Real

namespace ElectronGasIdentitiesForTheFrequency

/-- The difference Δ(p) − Δ(p − ħq), one electron's term in the first-moment commutator, equals ħ²q²/m, independent of the momentum p. -/
theorem first_moment_single_electron_term (q p hb ms Dn Dp : ℝ) (hq : 0 < q) (hp : 0 < p) (hhb : 0 < hb) (hms : 0 < ms)
    (eDn : Dn = hb * q * (p - hb * q + hb * q / 2) / ms)
    (eDp : Dp = hb * q * (p + hb * q / 2) / ms) :
    Dp - Dn = hb ^ 2 * q ^ 2 / ms := by
  subst eDp eDn
  ring

/-- The difference of cubes Δ(p)³ − Δ(p − ħq)³, one electron's term in the kinetic part of the third-moment commutator, equals (ħ⁴q⁴/m³)(3p² + ħ²q²/4). -/
theorem third_moment_single_electron_kinetic_term (q p hb ms Dn Dp : ℝ) (hq : 0 < q) (hp : 0 < p) (hhb : 0 < hb) (hms : 0 < ms)
    (eDn : Dn = hb * q * (p - hb * q + hb * q / 2) / ms)
    (eDp : Dp = hb * q * (p + hb * q / 2) / ms) :
    Dp ^ 3 - Dn ^ 3 = hb ^ 4 * q ^ 4 / ms ^ 3 * (3 * p ^ 2 + hb ^ 2 * q ^ 2 / 4) := by
  subst eDp eDn
  ring

/-- For the model correlation energy ε_c = −A ln(1 + B/r_s), the product r_s · dε_c/dr_s equals AB/(r_s + B). -/
theorem rs_times_derivative_of_model_correlation_energy (p b r : ℝ) (hp : 0 < p) (hb : 0 < b) (hr : 0 < r) :
    r * deriv (fun r ↦ (-b) * log (1 + p / r)) r = b * p / (r + p) := by
  have hder : HasDerivAt (fun r ↦ (-b) * log (1 + p / r)) _ r :=
    ((((hasDerivAt_const _ p).fun_div (hasDerivAt_id' _) (by positivity)).const_add 1).log (by positivity)).const_mul (-b)
  rw [hder.deriv]
  field_simp
  ring

end ElectronGasIdentitiesForTheFrequency
